import Mathlib

/-!
# Bohr energy-loss straggling: transfer spectrum and relativistic factor

A heavy point charge ze crosses a layer at constant speed v and loses energy in independent collisions with free electrons initially at rest (Gaussian units). A deflection by θ in the projectile's frame transfers the energy T = Tₘs, where s = sin²(θ/2) and Tₘ = 2γ²mv². Mott's first Born cross section per electron is taken as given: dσ/ds = 4π(ze²/(2γmv²))²(1 − β²s)/s². The variance of the loss (the straggling) is proportional to ∫T² dσ and equals Bohr's nonrelativistic value times γ²(1 − β²/2).

In the theorems, zs is the charge number z, es is the squared elementary charge e², ms is the electron mass m, vs is the speed v, Ts is the energy transfer T, bt is β = v/c, and gs is the Lorentz factor γ, with γ² = 1/(1 − β²). All are positive.
-/

open Real

namespace BohrEnergyLossStragglingTransferSpectrum

/-- Mott's cross section dσ/ds, evaluated at s = T/Tₘ and divided by Tₘ = 2γ²mv², equals K(1 − β²T/Tₘ)/T², with K = 2πz²e⁴/(mv²). -/
theorem mott_cross_section_in_terms_of_energy_transfer (zs es ms vs gs Ts bt : ℝ) (hzs : 0 < zs) (hes : 0 < es) (hms : 0 < ms) (hvs : 0 < vs)
    (hgs : 0 < gs) (hTs : 0 < Ts) (hbt : 0 < bt) :
    4 * π * (zs * es / (2 * gs * ms * vs ^ 2)) ^ 2 * (1 - bt ^ 2 * (Ts / (2 * gs ^ 2 * ms * vs ^ 2))) / (Ts / (2 * gs ^ 2 * ms * vs ^ 2)) ^ 2 / (2 * gs ^ 2 * ms * vs ^ 2) = 2 * π * zs ^ 2 * es ^ 2 / (ms * vs ^ 2) * (1 - bt ^ 2 * Ts / (2 * gs ^ 2 * ms * vs ^ 2)) / Ts ^ 2 := by
  field_simp
  ring

/-- For β² ≠ 1, the relativistic straggling factor γ²(1 − β²/2) equals (1 + γ²)/2, with γ² written as 1/(1 − β²). -/
theorem relativistic_straggling_factor_eq_half_one_add_gamma_sq (bt : ℝ) (hbt : 0 < bt) (hne : 1 - bt ^ 2 ≠ 0) :
    (1 - bt ^ 2 / 2) / (1 - bt ^ 2) = (1 + 1 / (1 - bt ^ 2)) / 2 := by
  field_simp
  ring

end BohrEnergyLossStragglingTransferSpectrum
